import Mathlib

/-!
# Backscattering and Reservoir Filling in a One-Subband Nanowire

Electrons in one subband of a uniform nanowire scatter elastically, and successive scatterings add without interference. For two wire sections in series, a1 and b1 are their ratios of reflection to transmission probability, so the transmissions are 1/(1 + a1) and 1/(1 + b1). For a single wire of length LL, carriers of one energy are injected at position 0 and none at LL; xx is the position along the wire. The backscattering mean free path ll means that a forward-moving carrier is turned back in a slice dx with probability dx/ll. The right-going and left-going fluxes, both counted positive and divided by the injected flux, are (ll + LL − xx)/(ll + LL) and (LL − xx)/(ll + LL). For a reservoir with Fermi–Dirac filling, z is the Fermi level measured from the subband bottom, divided by kT.
-/

open Real

namespace BackscatteringAndReservoirFillingInA

/-- The transmission of two sections in series, with repeated reflections between them included, equals 1/(1 + a1 + b1). The reflection-to-transmission ratios of the sections thus add. -/
theorem series_transmission_from_added_reflection_ratios (a1 b1 : ℝ) (ha1 : 0 < a1) (hb1 : 0 < b1) (hne : 1 - a1 / (1 + a1) * (b1 / (1 + b1)) ≠ 0) :
    1 / (1 + a1) * (1 / (1 + b1)) / (1 - a1 / (1 + a1) * (b1 / (1 + b1))) = 1 / (1 + a1 + b1) := by
  grind

/-- The derivative of the given right-going flux with respect to position equals minus the difference of the right-going and left-going fluxes, divided by the backscattering mean free path. -/
theorem right_going_flux_satisfies_backscattering_equation (xx LL ll : ℝ) (hxx : 0 < xx) (hLL : 0 < LL) (hll : 0 < ll) :
    deriv (fun xx ↦ (ll + LL - xx) / (ll + LL)) xx = (-((ll + LL - xx) / (ll + LL) - (LL - xx) / (ll + LL))) / ll := by
  have hder : HasDerivAt (fun xx ↦ (ll + LL - xx) / (ll + LL)) _ xx :=
    ((hasDerivAt_id' _).const_sub (ll + LL)).div_const (ll + LL)
  rw [hder.deriv]
  field_simp
  ring

/-- The derivative of the given left-going flux with respect to position equals minus the difference of the right-going and left-going fluxes, divided by the backscattering mean free path. -/
theorem left_going_flux_satisfies_backscattering_equation (xx LL ll : ℝ) (hxx : 0 < xx) (hLL : 0 < LL) (hll : 0 < ll) :
    deriv (fun xx ↦ (LL - xx) / (ll + LL)) xx = (-((ll + LL - xx) / (ll + LL) - (LL - xx) / (ll + LL))) / ll := by
  have hder : HasDerivAt (fun xx ↦ (LL - xx) / (ll + LL)) _ xx :=
    ((hasDerivAt_id' _).const_sub LL).div_const (ll + LL)
  rw [hder.deriv]
  field_simp
  ring

/-- The derivative of ln(1 + e^z), the Fermi–Dirac integral of order 0, with respect to the reduced Fermi level z is 1/(1 + e^(−z)), the Fermi occupation at the subband bottom. -/
theorem deriv_fermi_dirac_integral_order_zero (z : ℝ) :
    deriv (fun z ↦ log (1 + exp z)) z = 1 / (1 + exp (-z)) := by
  have hder : HasDerivAt (fun z ↦ log (1 + exp z)) _ z :=
    ((hasDerivAt_id' _).exp.const_add 1).log (by positivity)
  rw [hder.deriv]
  simp only [Real.exp_add, Real.exp_sub, Real.exp_neg]
  field_simp
  ring

end BackscatteringAndReservoirFillingInA
